import Mathlib

/-!
# Landau free energy of a first-order ferroelectric: factoring the excess over the domain value

A uniaxial ferroelectric near a first-order transition has a plane 180° wall between domains of polarization ±P₀, with no applied field. The local free energy density is φ(P) = aP²/2 + bP⁴/4 + cP⁶/6, and the domains satisfy the bulk condition a + bP₀² + cP₀⁴ = 0. The coefficients a and b are expressed through c, P₀ and a parameter s with the dimension of polarization squared:

a = cP₀²(P₀² − 2s)/3, b = 2c(s − 2P₀²)/3.

The theorems take these expressions as premises. In them, aa, bb and cc are the coefficients a, b and c; p is the domain polarization P₀; s is the parameter s; P is the local polarization; and fP is φ(P), without the gradient energy. The quantities p, s, cc and P are assumed positive.
-/

open Real

namespace LandauFreeEnergyOfAFirst

/-- With a = cP₀²(P₀² − 2s)/3 and b = 2c(s − 2P₀²)/3, the domain polarization P₀ satisfies the bulk condition a + bP₀² + cP₀⁴ = 0. -/
theorem domain_polarization_satisfies_bulk_condition (p s cc aa bb : ℝ) (hp : 0 < p) (hs : 0 < s) (hcc : 0 < cc)
    (eaa : aa = cc * p ^ 2 * (p ^ 2 - 2 * s) / 3) (ebb : bb = 2 * cc * (s - 2 * p ^ 2) / 3) :
    aa + bb * p ^ 2 + cc * p ^ 4 = 0 := by
  subst ebb eaa
  ring

/-- If b = 2c(s − 2P₀²)/3, then the parameter s equals 2P₀² + 3b/(2c). -/
theorem s_from_landau_coefficients_and_domain_polarization (p s cc bb : ℝ) (hp : 0 < p) (hs : 0 < s) (hcc : 0 < cc)
    (ebb : bb = 2 * cc * (s - 2 * p ^ 2) / 3) :
    2 * p ^ 2 + 3 * bb / (2 * cc) = s := by
  subst ebb
  field_simp
  ring

/-- With a and b expressed through c, P₀ and s, the local free energy density measured from its domain value factors as φ(P) − φ(P₀) = c(P₀² − P²)²(P² + s)/6. -/
theorem excess_free_energy_density_factorization (P p s cc aa bb fP : ℝ) (hP : 0 < P) (hp : 0 < p) (hs : 0 < s) (hcc : 0 < cc)
    (eaa : aa = cc * p ^ 2 * (p ^ 2 - 2 * s) / 3) (ebb : bb = 2 * cc * (s - 2 * p ^ 2) / 3)
    (efP : fP = aa * P ^ 2 / 2 + bb * P ^ 4 / 4 + cc * P ^ 6 / 6) :
    fP - (cc * p ^ 2 * (p ^ 2 - 2 * s) / 3 * p ^ 2 / 2 + 2 * cc * (s - 2 * p ^ 2) / 3 * p ^ 4 / 4 + cc * p ^ 6 / 6) = cc * (p ^ 2 - P ^ 2) ^ 2 * (P ^ 2 + s) / 6 := by
  subst efP ebb eaa
  ring

end LandauFreeEnergyOfAFirst
